import Mathlib

/-!
# Critical size for the monolayer-to-bilayer transformation of an island

An island of square layers, each lying wholly on the one below, sits on a flat, rigid substrate at zero temperature. Its volume is fixed: the layer areas sum to L², so L is its side as a monolayer. Each atom occupies area aa², giving N = L²/aa² atoms. The energies per area are gf (free deposit surface), gs (free substrate) and gi (interface); the wetting deficit D = gf + gi − gs is positive. Each layer's edge costs k per length; corners and edge interactions are neglected. Relative to bare substrate plus bulk deposit, n equal layers have energy E = DL²/n + 4kL√n; Emono and Ebi are the cases n = 1 and 2. The reduced size is lam = DL/k. The critical monolayer side is Lcs = lamc·k/D, with lamc = 8(√2 − 1). Chemical potentials are dE/dN = (aa²/(2L))·dE/dL.
-/

open Real

namespace CriticalSizeForTheMonolayerTo

/-- The work of cohesion 2·gf minus the work of adhesion gf + gs − gi equals the wetting deficit gf + gi − gs. -/
theorem wetting_deficit_eq_cohesion_minus_adhesion (gf gi gs : ℝ) (hgf : 0 < gf) (hgi : 0 < gi) (hgs : 0 < gs) :
    2 * gf - (gf + gs - gi) = gf + gi - gs := by
  ring

/-- With L = lam·k/D, the energy of a stack of n equal layers is (k²/D)(lam²/n + 4√n·lam). -/
theorem equal_layer_stack_energy_in_reduced_size (k D lam n : ℝ) (hk : 0 < k) (hD : 0 < D) (hlam : 0 < lam) (hn : 0 < n) :
    D * (lam * k / D) ^ 2 / n + 4 * k * (lam * k / D) * √n = k ^ 2 / D * (lam ^ 2 / n + 4 * √n * lam) := by
  field_simp

/-- The bilayer energy minus the monolayer energy at the same volume is the area term −DL²/2 plus the step term 4(√2 − 1)kL. -/
theorem bilayer_minus_monolayer_energy (L k D Ebi Emono : ℝ) (hL : 0 < L) (hk : 0 < k) (hD : 0 < D)
    (eEbi : Ebi = D * L ^ 2 / 2 + 4 * √2 * k * L) (eEmono : Emono = D * L ^ 2 + 4 * k * L) :
    Ebi - Emono = (-D) * L ^ 2 / 2 + 4 * (√2 - 1) * k * L := by
  subst eEmono eEbi
  ring

/-- The bilayer energy minus the monolayer energy factors as −DL(L − Lcs)/2, where Lcs = 8(√2 − 1)k/D is the critical side. -/
theorem transformation_energy_factors_through_critical_side (L k D Ebi Emono lamc Lcs : ℝ) (hL : 0 < L) (hk : 0 < k) (hD : 0 < D)
    (eEbi : Ebi = D * L ^ 2 / 2 + 4 * √2 * k * L) (eEmono : Emono = D * L ^ 2 + 4 * k * L)
    (elamc : lamc = 8 * (√2 - 1)) (eLcs : Lcs = lamc * k / D) :
    Ebi - Emono = (-D) * L * (L - Lcs) / 2 := by
  subst eLcs elamc eEmono eEbi
  field_simp
  ring

/-- The bilayer formed from a monolayer of critical side has the side Lcs/√2 = 4(2 − √2)k/D. -/
theorem bilayer_side_at_critical_size (k D lamc Lcs : ℝ) (hk : 0 < k) (hD : 0 < D) (elamc : lamc = 8 * (√2 - 1))
    (eLcs : Lcs = lamc * k / D) :
    Lcs / √2 = 4 * (2 - √2) * k / D := by
  subst eLcs elamc
  grind

/-- An island of critical size contains Lcs²/aa² = 64(3 − 2√2)(k/(D·aa))² atoms. -/
theorem critical_number_of_atoms (k D aa lamc Lcs : ℝ) (hk : 0 < k) (hD : 0 < D) (haa : 0 < aa)
    (elamc : lamc = 8 * (√2 - 1)) (eLcs : Lcs = lamc * k / D) :
    Lcs ^ 2 / aa ^ 2 = 64 * (3 - 2 * √2) * (k / (D * aa)) ^ 2 := by
  subst eLcs elamc
  grind

/-- At the critical size, the area energy D·Lcs²/2 gained by uncovering half of the footprint equals 32(3 − 2√2)k²/D. -/
theorem area_energy_gain_at_critical_size (k D lamc Lcs : ℝ) (hk : 0 < k) (hD : 0 < D) (elamc : lamc = 8 * (√2 - 1))
    (eLcs : Lcs = lamc * k / D) :
    D * Lcs ^ 2 / 2 = 32 * (3 - 2 * √2) * k ^ 2 / D := by
  subst eLcs elamc
  grind

/-- At the critical size, the extra step energy 4(√2 − 1)k·Lcs of the bilayer over the monolayer equals 32(3 − 2√2)k²/D. -/
theorem step_energy_cost_at_critical_size (k D lamc Lcs : ℝ) (hk : 0 < k) (hD : 0 < D) (elamc : lamc = 8 * (√2 - 1))
    (eLcs : Lcs = lamc * k / D) :
    4 * (√2 - 1) * k * Lcs = 32 * (3 - 2 * √2) * k ^ 2 / D := by
  subst eLcs elamc
  grind

/-- The chemical potential of the monolayer, aa²/(2L) times the derivative of its energy with respect to L, equals aa²(D + 2k/L). -/
theorem monolayer_chemical_potential (L k D aa : ℝ) (hL : 0 < L) (hk : 0 < k) (hD : 0 < D) (haa : 0 < aa) :
    aa ^ 2 * deriv (fun L ↦ D * L ^ 2 + 4 * k * L) L / (2 * L) = aa ^ 2 * (D + 2 * k / L) := by
  have hder : HasDerivAt (fun L ↦ D * L ^ 2 + 4 * k * L) _ L :=
    (((hasDerivAt_id' _).fun_pow 2).const_mul D).fun_add ((hasDerivAt_id' _).const_mul (4 * k))
  rw [hder.deriv]
  field_simp
  ring

/-- The chemical potential of the bilayer, aa²/(2L) times the derivative of its energy with respect to L, equals aa²(D/2 + 2√2·k/L). -/
theorem bilayer_chemical_potential (L k D aa : ℝ) (hL : 0 < L) (hk : 0 < k) (hD : 0 < D) (haa : 0 < aa) :
    aa ^ 2 * deriv (fun L ↦ D * L ^ 2 / 2 + 4 * √2 * k * L) L / (2 * L) = aa ^ 2 * (D / 2 + 2 * √2 * k / L) := by
  have hder : HasDerivAt (fun L ↦ D * L ^ 2 / 2 + 4 * √2 * k * L) _ L :=
    ((((hasDerivAt_id' _).fun_pow 2).const_mul D).div_const 2).fun_add ((hasDerivAt_id' _).const_mul (4 * √2 * k))
  rw [hder.deriv]
  field_simp
  ring

end CriticalSizeForTheMonolayerTo
